import Mathlib

/-!
# Time-integrated interstitial exposure in a silicon-on-insulator film

Self-interstitials, dose sQ per unit area, are released at depth sR in a silicon film of thickness sL. Depth x runs from the top surface (0) to the buried oxide (sL). They diffuse with constant diffusivity sD, without bulk loss. Each interface absorbs the local excess concentration times a recombination velocity: sD/sa at the top, sD/sb at the oxide, where sa and sb are recombination lengths.

The exposure Φ is the time-integrated excess concentration. Its two branches are taken as given:

shallow (x ≤ sR): Φ = sQ(sa+x)(sL+sb−sR)/(sD·sW),
deep (x ≥ sR): Φ = sQ(sa+sR)(sL+sb−x)/(sD·sW).

Here sp = sa+sR and sq = sL+sb−sR are the distances from the release plane to the points where these lines extrapolate to zero, and sW = sL+sa+sb is their sum. The interstitials' mean residence time is stau.
-/

open Real

namespace TimeIntegratedInterstitialExposureInA

/-- At the top surface, the shallow branch of the exposure satisfies the recombination condition Φ(0) = sa·Φ′(0). -/
theorem shallow_branch_satisfies_top_boundary_condition (sL sR sa sb sD sQ : ℝ) (hsL : 0 < sL) (hsR : 0 < sR) (hsa : 0 < sa) (hsb : 0 < sb)
    (hsD : 0 < sD) (hsQ : 0 < sQ) :
    sQ * (sa + 0) * (sL + sb - sR) / (sD * (sL + sa + sb)) = sa * deriv (fun x ↦ sQ * (sa + x) * (sL + sb - sR) / (sD * (sL + sa + sb))) 0 := by
  have hder : HasDerivAt (fun x ↦ sQ * (sa + x) * (sL + sb - sR) / (sD * (sL + sa + sb))) _ 0 :=
    ((((hasDerivAt_id' _).const_add sa).const_mul sQ).mul_const (sL + sb - sR)).div_const (sD * (sL + sa + sb))
  rw [hder.deriv]
  ring

/-- At the buried oxide, the deep branch of the exposure satisfies the recombination condition Φ(sL) = −sb·Φ′(sL). -/
theorem deep_branch_satisfies_oxide_boundary_condition (sL sR sa sb sD sQ : ℝ) (hsL : 0 < sL) (hsR : 0 < sR) (hsa : 0 < sa) (hsb : 0 < sb)
    (hsD : 0 < sD) (hsQ : 0 < sQ) :
    sQ * (sa + sR) * (sL + sb - sL) / (sD * (sL + sa + sb)) = (-sb) * deriv (fun x ↦ sQ * (sa + sR) * (sL + sb - x) / (sD * (sL + sa + sb))) sL := by
  have hder : HasDerivAt (fun x ↦ sQ * (sa + sR) * (sL + sb - x) / (sD * (sL + sa + sb))) _ sL :=
    (((hasDerivAt_id' _).const_sub (sL + sb)).const_mul (sQ * (sa + sR))).div_const (sD * (sL + sa + sb))
  rw [hder.deriv]
  ring

/-- The slope in depth of the deep branch minus that of the shallow branch equals −sQ/sD. -/
theorem exposure_slope_jump (x sL sR sa sb sD sQ : ℝ) (hx : 0 < x) (hsL : 0 < sL) (hsR : 0 < sR) (hsa : 0 < sa)
    (hsb : 0 < sb) (hsD : 0 < sD) (hsQ : 0 < sQ) :
    deriv (fun x ↦ sQ * (sa + sR) * (sL + sb - x) / (sD * (sL + sa + sb))) x - deriv (fun x ↦ sQ * (sa + x) * (sL + sb - sR) / (sD * (sL + sa + sb))) x = (-sQ) / sD := by
  have hder1 : HasDerivAt (fun x ↦ sQ * (sa + sR) * (sL + sb - x) / (sD * (sL + sa + sb))) _ x :=
    (((hasDerivAt_id' _).const_sub (sL + sb)).const_mul (sQ * (sa + sR))).div_const (sD * (sL + sa + sb))
  have hder2 : HasDerivAt (fun x ↦ sQ * (sa + x) * (sL + sb - sR) / (sD * (sL + sa + sb))) _ x :=
    ((((hasDerivAt_id' _).const_add sa).const_mul sQ).mul_const (sL + sb - sR)).div_const (sD * (sL + sa + sb))
  rw [hder1.deriv, hder2.deriv]
  field_simp
  ring

/-- The product sp·sq, which appears in the exposure at the release plane, differs from sW²/4 by a square: sW²/4 − sp·sq = (sp − sq)²/4. -/
theorem peak_bound_gap_is_square (sL sR sa sb sW sp sq : ℝ) (hsL : 0 < sL) (hsR : 0 < sR) (hsa : 0 < sa) (hsb : 0 < sb)
    (esW : sW = sL + sa + sb) (esp : sp = sa + sR) (esq : sq = sL + sb - sR) :
    sW ^ 2 / 4 - sp * sq = (sp - sq) ^ 2 / 4 := by
  subst esq esp esW
  ring

/-- The dose absorbed at the top surface, the recombination velocity sD/sa times the exposure Φ(0), equals sQ·sq/sW. -/
theorem dose_absorbed_at_top_surface (sL sR sa sb sD sQ sW sq : ℝ) (hsL : 0 < sL) (hsR : 0 < sR) (hsa : 0 < sa) (hsb : 0 < sb)
    (hsD : 0 < sD) (hsQ : 0 < sQ) (esW : sW = sL + sa + sb) (esq : sq = sL + sb - sR) :
    sD / sa * (sQ * (sa + 0) * (sL + sb - sR) / (sD * (sL + sa + sb))) = sQ * sq / sW := by
  subst esq esW
  field_simp
  ring

/-- The dose absorbed at the buried oxide, the recombination velocity sD/sb times the exposure Φ(sL), equals sQ·sp/sW. -/
theorem dose_absorbed_at_buried_oxide (sL sR sa sb sD sQ sW sp : ℝ) (hsL : 0 < sL) (hsR : 0 < sR) (hsa : 0 < sa) (hsb : 0 < sb)
    (hsD : 0 < sD) (hsQ : 0 < sQ) (esW : sW = sL + sa + sb) (esp : sp = sa + sR) :
    sD / sb * (sQ * (sa + sR) * (sL + sb - sL) / (sD * (sL + sa + sb))) = sQ * sp / sW := by
  subst esp esW
  field_simp
  ring

/-- The doses absorbed at the top surface and at the buried oxide add up to the released dose sQ. -/
theorem absorbed_doses_sum_to_released_dose (sL sR sa sb sD sQ : ℝ) (hsL : 0 < sL) (hsR : 0 < sR) (hsa : 0 < sa) (hsb : 0 < sb)
    (hsD : 0 < sD) (hsQ : 0 < sQ) :
    sD / sa * (sQ * (sa + 0) * (sL + sb - sR) / (sD * (sL + sa + sb))) + sD / sb * (sQ * (sa + sR) * (sL + sb - sL) / (sD * (sL + sa + sb))) = sQ := by
  field_simp
  ring

/-- The expression for the mean residence time with one term from each branch equals the compact form stau = [sL(sL + 2sb)·sp/sW − sR²]/(2sD). -/
theorem mean_residence_time_forms_agree (sL sR sa sb sD sW sp sq stau : ℝ) (hsL : 0 < sL) (hsR : 0 < sR) (hsa : 0 < sa)
    (hsb : 0 < sb) (hsD : 0 < sD) (esW : sW = sL + sa + sb) (esp : sp = sa + sR)
    (esq : sq = sL + sb - sR)
    (estau : stau = (sL * (sL + 2 * sb) * sp / sW - sR ^ 2) / (2 * sD)) :
    (sq * sR * (sR + 2 * sa) + sp * (sL - sR) * (sL - sR + 2 * sb)) / (2 * sD * sW) = stau := by
  subst estau esq esp esW
  field_simp
  ring

/-- The derivative of the shallow branch of the exposure with respect to the top recombination length sa is sQ(sL + sb − x)(sL + sb − sR)/(sD·sW²). -/
theorem shallow_branch_deriv_top_recombination_length (x sL sR sa sb sD sQ sW : ℝ) (hx : 0 < x) (hsL : 0 < sL) (hsR : 0 < sR) (hsa : 0 < sa)
    (hsb : 0 < sb) (hsD : 0 < sD) (hsQ : 0 < sQ) (esW : sW = sL + sa + sb) :
    deriv (fun sa ↦ sQ * (sa + x) * (sL + sb - sR) / (sD * (sL + sa + sb))) sa = sQ * (sL + sb - x) * (sL + sb - sR) / (sD * sW ^ 2) := by
  subst esW
  have hder : HasDerivAt (fun sa ↦ sQ * (sa + x) * (sL + sb - sR) / (sD * (sL + sa + sb))) _ sa :=
    ((((hasDerivAt_id' _).add_const x).const_mul sQ).mul_const (sL + sb - sR)).fun_div ((((hasDerivAt_id' _).const_add sL).add_const sb).const_mul sD) (by positivity)
  rw [hder.deriv]
  field_simp
  ring

/-- The derivative of the deep branch of the exposure with respect to the top recombination length sa is sQ(sL + sb − sR)(sL + sb − x)/(sD·sW²). -/
theorem deep_branch_deriv_top_recombination_length (x sL sR sa sb sD sQ sW : ℝ) (hx : 0 < x) (hsL : 0 < sL) (hsR : 0 < sR) (hsa : 0 < sa)
    (hsb : 0 < sb) (hsD : 0 < sD) (hsQ : 0 < sQ) (esW : sW = sL + sa + sb) :
    deriv (fun sa ↦ sQ * (sa + sR) * (sL + sb - x) / (sD * (sL + sa + sb))) sa = sQ * (sL + sb - sR) * (sL + sb - x) / (sD * sW ^ 2) := by
  subst esW
  have hder : HasDerivAt (fun sa ↦ sQ * (sa + sR) * (sL + sb - x) / (sD * (sL + sa + sb))) _ sa :=
    ((((hasDerivAt_id' _).add_const sR).const_mul sQ).mul_const (sL + sb - x)).fun_div ((((hasDerivAt_id' _).const_add sL).add_const sb).const_mul sD) (by positivity)
  rw [hder.deriv]
  field_simp
  ring

/-- The derivative of the shallow branch of the exposure with respect to the oxide recombination length sb is sQ(sa + x)(sa + sR)/(sD·sW²). -/
theorem shallow_branch_deriv_oxide_recombination_length (x sL sR sa sb sD sQ sW : ℝ) (hx : 0 < x) (hsL : 0 < sL) (hsR : 0 < sR) (hsa : 0 < sa)
    (hsb : 0 < sb) (hsD : 0 < sD) (hsQ : 0 < sQ) (esW : sW = sL + sa + sb) :
    deriv (fun sb ↦ sQ * (sa + x) * (sL + sb - sR) / (sD * (sL + sa + sb))) sb = sQ * (sa + x) * (sa + sR) / (sD * sW ^ 2) := by
  subst esW
  have hder : HasDerivAt (fun sb ↦ sQ * (sa + x) * (sL + sb - sR) / (sD * (sL + sa + sb))) _ sb :=
    ((((hasDerivAt_id' _).const_add sL).sub_const sR).const_mul (sQ * (sa + x))).fun_div (((hasDerivAt_id' _).const_add (sL + sa)).const_mul sD) (by positivity)
  rw [hder.deriv]
  field_simp
  ring

/-- The derivative of the deep branch of the exposure with respect to the oxide recombination length sb is sQ(sa + sR)(sa + x)/(sD·sW²). -/
theorem deep_branch_deriv_oxide_recombination_length (x sL sR sa sb sD sQ sW : ℝ) (hx : 0 < x) (hsL : 0 < sL) (hsR : 0 < sR) (hsa : 0 < sa)
    (hsb : 0 < sb) (hsD : 0 < sD) (hsQ : 0 < sQ) (esW : sW = sL + sa + sb) :
    deriv (fun sb ↦ sQ * (sa + sR) * (sL + sb - x) / (sD * (sL + sa + sb))) sb = sQ * (sa + sR) * (sa + x) / (sD * sW ^ 2) := by
  subst esW
  have hder : HasDerivAt (fun sb ↦ sQ * (sa + sR) * (sL + sb - x) / (sD * (sL + sa + sb))) _ sb :=
    ((((hasDerivAt_id' _).const_add sL).sub_const x).const_mul (sQ * (sa + sR))).fun_div (((hasDerivAt_id' _).const_add (sL + sa)).const_mul sD) (by positivity)
  rw [hder.deriv]
  field_simp
  ring

end TimeIntegratedInterstitialExposureInA
